import Mathlib

/-!
# Local energies for Barta's bounds: two sites and a two-electron ion

For a positive ground state and a positive trial function ψ, the local energy Hψ/ψ brackets the ground-state energy (Barta's bounds).

Two sites: H has diagonal elements 0 and Ds and off-diagonal elements −ts, with Ds, ts > 0. Its ground state (1, x0s) has energy E0s = Ds/2 − √(Ds²/4 + ts²), where x0s = −E0s/ts. The trial (1, x), x > 0, has first-site local energy −ts·x.

Two-electron ion (atomic units): the fixed nucleus has charge Zs, the electrons lie at distances r₁, r₂ from it, and r is their separation. The Jastrow trial function is exp(−Zs(r₁+r₂) + r·y/2), with y = 1/(1+bs·r) and parameter bs > 0. Its local energy, taken as given, is −Zs² + bs(y+y²+y³) − y⁴/4 + Zs·g·y²/2. The geometric factor g vanishes when both electrons lie on one ray from the nucleus.
-/

open Real

namespace LocalEnergiesForBartaSBounds

/-- In the two-site model, the local energy of the trial (1, x) on the first site minus the ground-state energy equals −ts·(x − x0s). -/
theorem first_site_local_energy_deviation (x ts Ds E0s x0s : ℝ) (hx : 0 < x) (hts : 0 < ts) (hDs : 0 < Ds)
    (eE0s : E0s = Ds / 2 - √(Ds ^ 2 / 4 + ts ^ 2)) (ex0s : x0s = (-E0s) / ts) :
    (-ts) * x - E0s = (-ts) * (x - x0s) := by
  subst ex0s eE0s
  field_simp
  ring

/-- At g = 0, the Jastrow local energy plus Zs², minus (3·bs − 1/4)·y⁴, equals the product bs·y·(1 − y)·(1 + 2y + 3y²). -/
theorem jastrow_local_energy_difference_factorises_at_g_zero (Zs bs y : ℝ) (hZs : 0 < Zs) (hbs : 0 < bs) (hy : 0 < y) :
    (-Zs ^ 2) + bs * (y + y ^ 2 + y ^ 3) - y ^ 4 / 4 + Zs * 0 * y ^ 2 / 2 + Zs ^ 2 - (3 * bs - 1 / 4) * y ^ 4 = bs * y * (1 - y) * (1 + 2 * y + 3 * y ^ 2) := by
  ring

end LocalEnergiesForBartaSBounds
